import Mathlib

/-!
# First-order change of a Mo/Si mirror's reflection amplitude on oxidation

A Mo/Si mirror in vacuum has reflection amplitude ra at normal incidence and wavenumber k. Oxidation turns a thickness s of its top Si layer (relative permittivity es) into oxide (relative permittivity eo) of thickness gs·s; buried layers keep their thicknesses. To first order, a permittivity change e(z) changes the amplitude by (ik/2)∫eE²dz, where the unperturbed field E equals 1+ra at the surface. In the surface frame, all buried interfaces move down by (gs−1)·s; their permittivity jumps (above minus below), weighted by E², sum to es·(1+ra)²−(1−ra)². In the substrate frame, oxide replaces vacuum over (gs−1)·s and Si over s. Separately, y is the relative permittivity of a uniform half-space with refractive index √y. The theorems take all variables as positive reals, whereas the mirror's permittivities and amplitude are complex.
-/

open Real

namespace FirstOrderChangeOfAMo

/-- For a half-space of real permittivity y > 0, the derivative of the Fresnel amplitude (1 − √y)/(1 + √y) with respect to y is −1/(√y·(1 + √y)²). -/
theorem fresnel_amplitude_deriv_permittivity (y : ℝ) (hy : 0 < y) :
    deriv (fun y ↦ (1 - √y) / (1 + √y)) y = (-1) / (√y * (1 + √y) ^ 2) := by
  have hder : HasDerivAt (fun y ↦ (1 - √y) / (1 + √y)) _ y :=
    (((hasDerivAt_id' _).sqrt (by positivity)).const_sub 1).fun_div (((hasDerivAt_id' _).sqrt (by positivity)).const_add 1) (by positivity)
  rw [hder.deriv]
  field_simp
  ring

/-- In the surface frame, with the common factor iks/2 left out, the oxide term and the term of all displaced interfaces add up to the susceptibility term (gs·(eo − 1) − (es − 1))·(1 + ra)² plus the rigid-shift term 4·(gs − 1)·ra. -/
theorem surface_frame_oxide_plus_interface_terms (ra eo es gs : ℝ) (hra : 0 < ra) (heo : 0 < eo) (hes : 0 < es) (hgs : 0 < gs) :
    gs * (eo - es) * (1 + ra) ^ 2 + (gs - 1) * (es * (1 + ra) ^ 2 - (1 - ra) ^ 2) = (gs * (eo - 1) - (es - 1)) * (1 + ra) ^ 2 + 4 * (gs - 1) * ra := by
  ring

/-- In the substrate frame, the thickness-weighted permittivity contrasts of oxide replacing vacuum and oxide replacing Si add up to the susceptibility of the oxide added minus that of the Si removed, all per unit thickness of Si consumed. -/
theorem substrate_frame_contrasts_eq_net_susceptibility (eo es gs : ℝ) (heo : 0 < eo) (hes : 0 < es) (hgs : 0 < gs) :
    (gs - 1) * (eo - 1) + (eo - es) = gs * (eo - 1) - (es - 1) := by
  ring

end FirstOrderChangeOfAMo
